import Mathlib

/-!
# Axial air velocity in front of a flanged circular hood

A hood draws air through a circular opening in an infinite, impermeable flat flange. The air has constant density and its flow is irrotational, so the velocity is the gradient of a potential. Air enters the opening with uniform normal speed V and is at rest far away; the half-space in front of the flange contains no other body, source or sink. A is the radius of the opening, and X is the distance from its face to a point on the axis. For the function with two poles, one at this point and one at its mirror image behind the flange, r is the distance from the axis and z the height above the flange plane, both taken at the point where the function is evaluated. The axial velocity is counted positive towards the hood and is minus the derivative of the potential with respect to X.
-/

open Real

namespace AxialAirVelocityInFrontOf

/-- The sum of the reciprocal distances to a pole on the axis and to its mirror image has zero derivative with respect to z on the plane z = 0, at any distance r > 0 from the axis. -/
theorem normal_derivative_of_pole_and_image_zero_on_flange_plane (r X : ℝ) (hr : 0 < r) (hX : 0 < X) (hne : √(r ^ 2 + (0 - X) ^ 2) ≠ 0)
    (hne1 : √(r ^ 2 + (0 + X) ^ 2) ≠ 0) :
    deriv (fun z ↦ 1 / √(r ^ 2 + (z - X) ^ 2) + 1 / √(r ^ 2 + (z + X) ^ 2)) 0 = 0 := by
  have hder : HasDerivAt (fun z ↦ 1 / √(r ^ 2 + (z - X) ^ 2) + 1 / √(r ^ 2 + (z + X) ^ 2)) _ 0 :=
    ((hasDerivAt_const _ 1).fun_div (((((hasDerivAt_id' _).sub_const X).fun_pow 2).const_add (r ^ 2)).sqrt (by positivity)) (by positivity)).fun_add ((hasDerivAt_const _ 1).fun_div (((((hasDerivAt_id' _).add_const X).fun_pow 2).const_add (r ^ 2)).sqrt (by positivity)) (by positivity))
  rw [hder.deriv]
  ring

/-- For the axial potential V(√(X² + A²) − X), minus the derivative with respect to X is the axial velocity V(1 − X/√(X² + A²)). -/
theorem axial_velocity_from_axial_potential (X A V : ℝ) (hX : 0 < X) (hA : 0 < A) (hV : 0 < V) :
    -deriv (fun X ↦ V * (√(X ^ 2 + A ^ 2) - X)) X = V * (1 - X / √(X ^ 2 + A ^ 2)) := by
  have hder : HasDerivAt (fun X ↦ V * (√(X ^ 2 + A ^ 2) - X)) _ X :=
    (((((hasDerivAt_id' _).fun_pow 2).add_const (A ^ 2)).sqrt (by positivity)).fun_sub (hasDerivAt_id' _)).const_mul V
  rw [hder.deriv]
  ring

/-- The derivative of the axial velocity V(1 − X/√(X² + A²)) with respect to the distance X is −VA²/(√(X² + A²))³. -/
theorem axial_velocity_gradient (X A V : ℝ) (hX : 0 < X) (hA : 0 < A) (hV : 0 < V) :
    deriv (fun X ↦ V * (1 - X / √(X ^ 2 + A ^ 2))) X = (-V) * A ^ 2 / (√(X ^ 2 + A ^ 2)) ^ 3 := by
  have hder : HasDerivAt (fun X ↦ V * (1 - X / √(X ^ 2 + A ^ 2))) _ X :=
    (((hasDerivAt_id' _).fun_div ((((hasDerivAt_id' _).fun_pow 2).add_const (A ^ 2)).sqrt (by positivity)) (by positivity)).const_sub 1).const_mul V
  rw [hder.deriv]
  field_simp
  rw [Real.sq_sqrt (by positivity)]
  ring

end AxialAirVelocityInFrontOf
